import Mathlib

/-!
# Fourth moments of two coupled Gaussian variables from their normal modes

Two variables have the Gaussian weight exp(−z̄Az) if complex, or exp(−xAx/2) if real. The real symmetric 2 × 2 matrix A has both diagonal elements equal to a and both off-diagonal elements equal to cc; it is positive definite for a > |cc|. Its inverse G has G₁₁ = G₂₂ = a/(a² − cc²) and G₁₂ = G₂₁ = −cc/(a² − cc²).

The sum and difference of the variables, divided by √2, are independent modes with second moments g₊ = 1/(a + cc) and g₋ = 1/(a − cc). A fourth moment can be written in terms of these modes or as a sum over pairings of elements of G. Taking both expressions as given, the theorems verify their algebraic agreement for positive a and cc and nonzero denominators.
-/

open Real

namespace FourthMomentsOfTwoCoupledGaussian

/-- The normal-mode expression (g₊² + g₋²)/2 for the complex moment ⟨z₁z₂z̄₂z̄₁⟩ equals (a² + cc²)/(a² − cc²)², the value of the permanent G₁₁G₂₂ + G₁₂². -/
theorem complex_fourth_moment_mode_expression_eq_permanent (a cc : ℝ) (ha : 0 < a) (hcc : 0 < cc) (hne : (a - cc) ^ 2 ≠ 0)
    (hne1 : (a ^ 2 - cc ^ 2) ^ 2 ≠ 0) :
    (1 / (a + cc) ^ 2 + 1 / (a - cc) ^ 2) / 2 = (a ^ 2 + cc ^ 2) / (a ^ 2 - cc ^ 2) ^ 2 := by
  grind

/-- The normal-mode expression (3g₊² + 3g₋² − 2g₊g₋)/4 for the real moment ⟨x₁x₁x₂x₂⟩ equals (a² + 2cc²)/(a² − cc²)², the value of the hafnian G₁₁G₂₂ + 2G₁₂². -/
theorem real_fourth_moment_mode_expression_eq_hafnian (a cc : ℝ) (ha : 0 < a) (hcc : 0 < cc) (hne : (a - cc) ^ 2 ≠ 0)
    (hne1 : (a + cc) * (a - cc) ≠ 0) (hne2 : (a ^ 2 - cc ^ 2) ^ 2 ≠ 0) :
    (3 / (a + cc) ^ 2 + 3 / (a - cc) ^ 2 - 2 / ((a + cc) * (a - cc))) / 4 = (a ^ 2 + 2 * cc ^ 2) / (a ^ 2 - cc ^ 2) ^ 2 := by
  grind

end FourthMomentsOfTwoCoupledGaussian
